import Mathlib

/-!
# Ions with thermal sideways velocity entering a round hole

Ions enter a vertical cylindrical hole of depth Ld and aspect ratio As (depth over diameter), so its radius is R = Ld/(2·As). They fly straight, without collisions or fields, and are lost on touching the wall. All have the same vertical kinetic energy En. Their two transverse velocity components are independent and Maxwellian with thermal energy Th (Boltzmann's constant times the ion temperature).

At depth Ld, each transverse displacement component is then Gaussian with variance σ² = Ld²·Th/(2·En). With s = R²/(2σ²), the fraction of ions entering on the axis that reaches the floor is 1 − exp(−s). These are the ions with transverse kinetic energy below En·(R/Ld)². The variable t is the magnitude of the sideways displacement over the full depth, divided by the hole diameter; its cumulative distribution is 1 − exp(−4·s·t²).
-/

open Real

namespace IonsWithThermalSidewaysVelocityEntering

/-- The parameter s = R²/(2σ²), with R = Ld/(2·As) and σ² = Ld²·Th/(2·En), equals En/(4·As²·Th). -/
theorem transmission_parameter_from_aspect_ratio (Th En As Ld : ℝ) (hTh : 0 < Th) (hEn : 0 < En) (hAs : 0 < As) (hLd : 0 < Ld) :
    (Ld / (2 * As)) ^ 2 / (2 * Ld ^ 2 * Th / (2 * En)) = En / (4 * As ^ 2 * Th) := by
  field_simp
  ring

/-- The transverse energy threshold En·(R/Ld)² for an ion entering on the axis equals En/(4·As²). -/
theorem transverse_energy_threshold_from_aspect_ratio (En As Ld : ℝ) (hEn : 0 < En) (hAs : 0 < As) (hLd : 0 < Ld) :
    En * (Ld / (2 * As) / Ld) ^ 2 = En / (4 * As ^ 2) := by
  field_simp
  ring

/-- For positive s and t, the cumulative distribution 1 − exp(−4·s·t²) of the scaled sideways displacement has the derivative 8·s·t·exp(−4·s·t²) with respect to t. -/
theorem scaled_displacement_density_from_cumulative_distribution (s t : ℝ) (hs : 0 < s) (ht : 0 < t) :
    deriv (fun t ↦ 1 - exp ((-4) * s * t ^ 2)) t = 8 * s * t * exp ((-4) * s * t ^ 2) := by
  have hder : HasDerivAt (fun t ↦ 1 - exp ((-4) * s * t ^ 2)) _ t :=
    (((hasDerivAt_id' _).fun_pow 2).const_mul ((-4) * s)).exp.const_sub 1
  rw [hder.deriv]
  ring

end IonsWithThermalSidewaysVelocityEntering
